import Mathlib

/-!
# Solute trapping at a fast-moving freezing front

A melt freezes with a flat front at speed v. The solute is dilute, both phases have equal atomic density, and diffusion inside the crystal is neglected. The partition coefficient (crystal over liquid concentration at the front) equals q at equilibrium. The exchange speed w is the layer thickness l times the rate at which a solute atom leaves the outermost crystal layer. The net flux into the liquid is w·(crystal concentration − q·liquid concentration). Balancing exchange against capture gives the partition coefficient kform = (q + v/w)/(1 + v/w), taken here as given.

Ct is a new crystal patch's concentration after exposure for time t to liquid of constant concentration a. For the steady liquid profile, Cx is the concentration at distance x ahead of the front, d the solute diffusivity, b the concentration far away, and y the partition coefficient.
-/

open Real

namespace SoluteTrappingAtAFastMoving

/-- For q ≠ 1, the partition coefficient at front speed v has moved the fraction v/(v + w) of the way from its equilibrium value q to 1. -/
theorem fraction_of_way_to_complete_trapping (v w q kform : ℝ) (hv : 0 < v) (hw : 0 < w) (hq : 0 < q) (hne : 1 - q ≠ 0)
    (ekform : kform = (q + v / w) / (1 + v / w)) :
    (kform - q) / (1 - q) = v / (v + w) := by
  subst ekform
  field_simp
  ring

/-- When the front speed equals the exchange speed w, the partition coefficient is (1 + q)/2, midway between q and 1. -/
theorem partition_coefficient_midway_at_exchange_speed (w q : ℝ) (hw : 0 < w) (hq : 0 < q) :
    (q + w / w) / (1 + w / w) = (1 + q) / 2 := by
  field_simp
  ring

/-- At front speed v, the gap between 1 and the partition coefficient is (1 − q)·w/(v + w). -/
theorem remaining_gap_to_complete_trapping (v w q kform : ℝ) (hv : 0 < v) (hw : 0 < w) (hq : 0 < q)
    (ekform : kform = (q + v / w) / (1 + v / w)) :
    1 - kform = (1 - q) * w / (v + w) := by
  subst ekform
  field_simp
  ring

/-- The patch concentration Ct = a·(q + (1 − q)·exp(−w·t/l)) satisfies the exchange equation l·dCt/dt = −w·(Ct − q·a) at every time t > 0. -/
theorem patch_concentration_satisfies_exchange_equation (w q a t l Ct : ℝ) (hw : 0 < w) (hq : 0 < q) (ha : 0 < a) (ht : 0 < t) (hl : 0 < l)
    (eCt : Ct = a * (q + (1 - q) * exp ((-w) * t / l))) :
    l * deriv (fun t ↦ a * (q + (1 - q) * exp ((-w) * t / l))) t = (-w) * (Ct - q * a) := by
  subst eCt
  have hder : HasDerivAt (fun t ↦ a * (q + (1 - q) * exp ((-w) * t / l))) _ t :=
    (((((hasDerivAt_id' _).const_mul (-w)).div_const l).exp.const_mul (1 - q)).const_add q).const_mul a
  rw [hder.deriv]
  field_simp
  ring

/-- At t = 0, the expression for the patch concentration equals the liquid concentration a. -/
theorem patch_starts_at_liquid_concentration (w q a l : ℝ) (hw : 0 < w) (hq : 0 < q) (ha : 0 < a) (hl : 0 < l) :
    a * (q + (1 - q) * exp ((-w) * 0 / l)) = a := by
  norm_num

/-- After the exposure time l/v, the patch concentration divided by the liquid concentration is q + (1 − q)·exp(−w/v). -/
theorem partition_coefficient_for_fixed_exposure_time (v w q a l : ℝ) (hv : 0 < v) (hw : 0 < w) (hq : 0 < q) (ha : 0 < a) (hl : 0 < l) :
    a * (q + (1 - q) * exp ((-w) * (l / v) / l)) / a = q + (1 - q) * exp ((-w) / v) := by
  field_simp

/-- For the profile Cx = b + b·(1/y − 1)·exp(−v·x/d), the solute flux towards the front in the front's frame, v·Cx plus d times the derivative of Cx with respect to x, equals v·b at every distance x > 0. -/
theorem liquid_profile_carries_constant_solute_flux (v x d b y Cx : ℝ) (hv : 0 < v) (hx : 0 < x) (hd : 0 < d) (hb : 0 < b) (hy : 0 < y)
    (eCx : Cx = b + b * (1 / y - 1) * exp ((-v) * x / d)) :
    v * Cx + d * deriv (fun x ↦ b + b * (1 / y - 1) * exp ((-v) * x / d)) x = v * b := by
  subst eCx
  have hder : HasDerivAt (fun x ↦ b + b * (1 / y - 1) * exp ((-v) * x / d)) _ x :=
    ((((hasDerivAt_id' _).const_mul (-v)).div_const d).exp.const_mul (b * (1 / y - 1))).const_add b
  rw [hder.deriv]
  field_simp
  ring

/-- At the front, x = 0, the liquid profile takes the value b/y, the concentration far away divided by the partition coefficient. -/
theorem liquid_concentration_at_front (v d b y : ℝ) (hv : 0 < v) (hd : 0 < d) (hb : 0 < b) (hy : 0 < y) :
    b + b * (1 / y - 1) * exp ((-v) * 0 / d) = b / y := by
  simp
  ring

end SoluteTrappingAtAFastMoving
